import Mathlib

/-!
# Removal of a buried SiO₂ layer by a titanium getter through its growing oxide

A Ti getter removes a buried SiO₂ layer of initial thickness ss. Oxygen crosses HfO₂, TiN and the growing product TiOₓ (x = xx) in series. The model assumes a closed planar isothermal stack, fixed phase compositions, interfacial equilibrium, steady flux proportional to the chemical-potential gradient, sufficient Ti and negligible SiO₂ resistance.

gS, gOx, gM, gP, gGas are the Gibbs energies per formula unit of Si, SiO₂, Ti, TiOₓ, O₂. GG is the total chemical-potential drop per oxygen atom; nn counts oxygen atoms per SiO₂ volume. Resistance means thickness over oxygen conductivity: Ra is that of HfO₂ plus TiN, and rr·q the product's once SiO₂ thickness q is removed. At annealing time tt, the flux is nn·dq/dtt = GG/(Ra + rr·q). Integration gives the removal law q(tt) and the completion time (nn/GG)(Ra·ss + rr·ss²/2), both taken as given.
-/

open Real

namespace RemovalOfABuriedSioLayer

/-- For xx > 0, the Gibbs energy of formation per oxygen atom of SiO₂ minus that of TiOₓ equals the negative of the Gibbs energy change of the reaction ½ SiO₂ + (1/x) Ti → ½ Si + (1/x) TiOₓ. The O₂ term gGas cancels. -/
theorem formation_energy_difference_eq_neg_reaction_gibbs_energy (xx gS gOx gM gP gGas : ℝ) (hxx : 0 < xx) :
    (gOx - gS - gGas) / 2 - (gP - gM - xx * gGas / 2) / xx = -(gS / 2 + gP / xx - gOx / 2 - gM / xx) := by
  field_simp
  ring

/-- For positive time and parameters, the removal law q = (Ra/rr)(√(1 + tt/τ) − 1), with τ = nn·Ra²/(2·rr·GG), gives the oxygen flux nn·dq/dtt = GG/(Ra·√(1 + tt/τ)). -/
theorem oxygen_flux_from_removal_law (tt nn GG Ra rr : ℝ) (htt : 0 < tt) (hnn : 0 < nn) (hGG : 0 < GG) (hRa : 0 < Ra)
    (hrr : 0 < rr) :
    nn * deriv (fun tt ↦ Ra / rr * (√(1 + 2 * rr * GG * tt / (nn * Ra ^ 2)) - 1)) tt = GG / (Ra * √(1 + 2 * rr * GG * tt / (nn * Ra ^ 2))) := by
  have hder : HasDerivAt (fun tt ↦ Ra / rr * (√(1 + 2 * rr * GG * tt / (nn * Ra ^ 2)) - 1)) _ tt :=
    ((((((hasDerivAt_id' _).const_mul (2 * rr * GG)).div_const (nn * Ra ^ 2)).const_add 1).sqrt (by positivity)).sub_const 1).const_mul (Ra / rr)
  rw [hder.deriv]
  field_simp

/-- For positive ss, Ra and rr, the quantity Ra·ss + rr·ss²/2, to which the completion time is proportional, has the thickness exponent ss·d ln(Ra·ss + rr·ss²/2)/dss = (1 + 2β)/(1 + β), where β = rr·ss/(2·Ra). -/
theorem thickness_exponent_of_completion_time (ss Ra rr : ℝ) (hss : 0 < ss) (hRa : 0 < Ra) (hrr : 0 < rr) :
    ss * deriv (fun ss ↦ log (Ra * ss + rr * ss ^ 2 / 2)) ss = (1 + rr * ss / Ra) / (1 + rr * ss / (2 * Ra)) := by
  have hder : HasDerivAt (fun ss ↦ log (Ra * ss + rr * ss ^ 2 / 2)) _ ss :=
    (((hasDerivAt_id' _).const_mul Ra).fun_add ((((hasDerivAt_id' _).fun_pow 2).const_mul rr).div_const 2)).log (by positivity)
  rw [hder.deriv]
  field_simp
  ring

end RemovalOfABuriedSioLayer
